import Mathlib

/-!
# Josephson junction shunted by a chain: elimination of a node and weak-coupling flow

A Josephson junction of energy E_J is shunted by a semi-infinite chain of linear inductors L, each with parallel capacitance C_J, whose nodes have capacitances to ground. At imaginary-time frequency ω, with a common prefactor omitted, kap = 1/L + C_J·ω² multiplies |Φ₁ − Φ₀|² in the action, where Φ₀, Φ₁ are the first two node fluxes. The coefficient y multiplies |Φ₁|² and represents the whole chain from node 1 onward, with later nodes integrated out. Write u = Φ₁/Φ₀.

At low frequency the chain acts as a resistor R, and a = R_Q/R with R_Q = h/4e². At zero temperature the frequency cutoff is lowered from Λ to Λ·exp(−l). To first order in E_J, averaging over fast phase fluctuations multiplies E_J by exp(−l/a), with a held constant. The dimensionless coupling, initially E_J/ħΛ, is thus multiplied by exp(−l/a)/exp(−l).
-/

open Real

namespace JosephsonJunctionShuntedByAChain

/-- For positive kap and y, the action coefficient kap·(1 − u)² + y·u² of the first link and the remaining chain, evaluated at the flux ratio u = kap/(kap + y), equals the series combination kap·y/(kap + y). -/
theorem link_plus_remaining_chain_eq_series_combination (y kap : ℝ) (hy : 0 < y) (hkap : 0 < kap) :
    kap * (1 - kap / (kap + y)) ^ 2 + y * (kap / (kap + y)) ^ 2 = kap * y / (kap + y) := by
  field_simp
  ring

/-- For positive a and l, the factor exp(−l/a)/exp(−l) that scales the dimensionless Josephson coupling has a derivative with respect to l equal to (1 − 1/a) times the factor itself. -/
theorem josephson_coupling_factor_flow_equation (a l : ℝ) (ha : 0 < a) (hl : 0 < l) :
    deriv (fun l ↦ exp ((-l) / a) / exp (-l)) l = (1 - 1 / a) * exp ((-l) / a) / exp (-l) := by
  have hder : HasDerivAt (fun l ↦ exp ((-l) / a) / exp (-l)) _ l :=
    ((hasDerivAt_id' _).fun_neg.div_const a).exp.fun_div (hasDerivAt_id' _).fun_neg.exp (by positivity)
  rw [hder.deriv]
  field_simp
  ring

end JosephsonJunctionShuntedByAChain
